import Mathlib

/-!
# The one-loop QED trace anomaly in a constant magnetic field

The trace of the QED energy-momentum tensor is considered at one loop in a constant magnetic field (Heaviside–Lorentz units, ħ=c=1). Here q is the elementary charge, Bf the magnetic field, mf the electron mass, t the proper time multiplied by q·Bf, b=q·Bf/mf², and α=q²/(4π).

The trace is the anomaly βF²/(2q), with β=q³/(12π²) and F²=2Bf², plus the mass term −mf·∂L/∂mf, taken at fixed bare charge and proper-time cutoff. The Euler–Heisenberg Lagrangian is L = −Bf²/2 + (A/2)f(b), where A=αBf²/(3π) and

f = −3∫₀^∞ exp(−t/b)(t·coth(t) − 1 − t²/3)/t³ dt,

with t²/3 the charge subtraction. The trace equals A·b·f′(b) = A(1−h), where

h = (3/b)∫₀^∞ exp(−t/b)(t·coth(t) − 1)/t² dt.

The limiting forms are taken as given: f≈b²/15 and 1−h≈2b²/15 for b≪1, and h≈(3/b)ln(b/π) for b≫1.
-/

open Real

namespace TheOneLoopQedTraceAnomaly

/-- With β = q³/(12π²) and F² = 2Bf², the anomaly term βF²/(2q) equals A = αBf²/(3π). -/
theorem anomaly_term_in_magnetic_field (q Bf : ℝ) (hq : 0 < q) (hBf : 0 < Bf) :
    q ^ 3 / (12 * π ^ 2) / (2 * q) * 2 * Bf ^ 2 = q ^ 2 / (4 * π) * Bf ^ 2 / (3 * π) := by
  field_simp
  ring

/-- Applying −mf·∂/∂mf at fixed t, q and Bf to the proper-time integrand of the loop Lagrangian, in units of A and without the charge subtraction, gives minus the integrand of h, including its prefactor 3/b. -/
theorem mass_derivative_of_proper_time_integrand (t q Bf mf : ℝ) (ht : 0 < t) (hq : 0 < q) (hBf : 0 < Bf) (hmf : 0 < mf) :
    (-mf) * deriv (fun mf ↦ (-3) / 2 * exp ((-t) * mf ^ 2 / (q * Bf)) * (t / tanh t - 1) / t ^ 3) mf = (-3) * mf ^ 2 / (q * Bf) * exp ((-t) * mf ^ 2 / (q * Bf)) * (t / tanh t - 1) / t ^ 2 := by
  have hder : HasDerivAt (fun mf ↦ (-3) / 2 * exp ((-t) * mf ^ 2 / (q * Bf)) * (t / tanh t - 1) / t ^ 3) _ mf :=
    ((((((hasDerivAt_id' _).fun_pow 2).const_mul (-t)).div_const (q * Bf)).exp.const_mul ((-3) / 2)).mul_const (t / tanh t - 1)).div_const (t ^ 3)
  rw [hder.deriv]
  field_simp
  ring

/-- The leading weak-field loop term of the Lagrangian, (A/2)·b²/15, equals the Euler–Heisenberg quartic term 2α²Bf⁴/(45mf⁴). -/
theorem weak_field_lagrangian_quartic_term (q Bf mf : ℝ) (hq : 0 < q) (hBf : 0 < Bf) (hmf : 0 < mf) :
    q ^ 2 / (4 * π) * Bf ^ 2 / (6 * π) * (q * Bf / mf ^ 2) ^ 2 / 15 = 2 * (q ^ 2 / (4 * π)) ^ 2 * Bf ^ 4 / (45 * mf ^ 4) := by
  ring

/-- The leading weak-field trace, A·2b²/15, equals four times the Euler–Heisenberg quartic term 2α²Bf⁴/(45mf⁴). -/
theorem weak_field_trace_eq_four_times_quartic_term (q Bf mf : ℝ) (hq : 0 < q) (hBf : 0 < Bf) (hmf : 0 < mf) :
    q ^ 2 / (4 * π) * Bf ^ 2 / (3 * π) * 2 * (q * Bf / mf ^ 2) ^ 2 / 15 = 4 * 2 * (q ^ 2 / (4 * π)) ^ 2 * Bf ^ 4 / (45 * mf ^ 4) := by
  ring

/-- Applying b·d/db to ln b + (3/b)(ln(b/π) + 1), the strong-field form of f without its additive constant, gives 1 − (3/b)ln(b/π), the strong-field form of the trace in units of A. -/
theorem log_derivative_of_strong_field_form (b : ℝ) (hb : 0 < b) :
    b * deriv (fun b ↦ log b + 3 / b * (log (b / π) + 1)) b = 1 - 3 / b * log (b / π) := by
  have hder : HasDerivAt (fun b ↦ log b + 3 / b * (log (b / π) + 1)) _ b :=
    ((hasDerivAt_id' _).log (by positivity)).fun_add (((hasDerivAt_const _ 3).fun_div (hasDerivAt_id' _) (by positivity)).fun_mul ((((hasDerivAt_id' _).div_const π).log (by positivity)).add_const 1))
  rw [hder.deriv]
  field_simp
  ring

/-- With the lowest-order beta function, the coefficient β/(2q) of F² in the anomaly equals α/(6π). -/
theorem anomaly_coefficient_eq_alpha_div_six_pi (q : ℝ) (hq : 0 < q) :
    q ^ 3 / (12 * π ^ 2) / (2 * q) = q ^ 2 / (4 * π) / (6 * π) := by
  field_simp
  ring

end TheOneLoopQedTraceAnomaly
